import Mathlib

/-!
# Two algebraic steps in counting the invariants of the atomic cluster expansion

The atomic cluster expansion describes an atom's neighbourhood by sums A_nlm with radial index n and angular indices l, m. These are treated as independent commuting variables, and linearly independent polynomials unchanged by rotations and inversion are counted.

For one repeated channel (n, l = 2), the generating function in t (0 < t < 1) counts invariants by order. It is a contour integral with poles inside the unit circle at t and ±s, where s = √t. The residues at ±s are 1/[2(1−t)(1−t²)(1∓s³)].

At third order with l ≤ 4, q is the number of radial functions for each l. An even sum of the l values and the triangle condition allow 14 triples: two with all l different (q³ radial choices each), nine with exactly two equal (q²(q+1)/2 each), and three with all equal (q(q+1)(q+2)/6 each). The theorems take s and q as positive real numbers.
-/

open Real

namespace TwoAlgebraicStepsInCountingThe

/-- For s > 0 with 1 − s³ and 1 − s⁶ nonzero, the mean of the factors 1/(1 − s³) and 1/(1 + s³) from the residues at s and −s equals 1/(1 − s⁶). -/
theorem mean_of_residue_factors (s : ℝ) (hs : 0 < s) (hne : 1 - s ^ 3 ≠ 0) (hne1 : 1 - s ^ 6 ≠ 0) :
    (1 / (1 - s ^ 3) + 1 / (1 + s ^ 3)) / 2 = 1 / (1 - s ^ 6) := by
  field_simp
  ring

/-- The third-order contributions 2q³ (all l different), 9q²(q + 1)/2 (exactly two l equal) and q(q + 1)(q + 2)/2 (all l equal) add up to 7q³ + 6q² + q. -/
theorem sum_of_third_order_class_counts (q : ℝ) (hq : 0 < q) :
    2 * q ^ 3 + 9 * q ^ 2 * (q + 1) / 2 + q * (q + 1) * (q + 2) / 2 = 7 * q ^ 3 + 6 * q ^ 2 + q := by
  ring

end TwoAlgebraicStepsInCountingThe
